import Mathlib

/-!
# Photobleaching of Si–CH₃ bonds in a methylsilsesquioxane film

Monochromatic light enters a film without scattering. Immobile, initially uniform Si–CH₃ bonds are the only absorbers, and an absorbed photon permanently breaks its bond with probability y.

Here x is the depth below the illuminated surface, sg the absorption cross section per bond, nb the initial bond density, and f the incident fluence (photons per area that have entered the film). With D = 1 + exp(−sg·nb·x)·(exp(y·sg·f) − 1), the closed forms taken as given are n = nb/D for the density of intact bonds, T = exp(y·sg·f − sg·nb·x)/D for the transmitted fraction of the light, and ln(D)/(y·sg) for the local fluence, the fluence that has reached depth x.

Further, t is time, v the speed of light in the film, and gtest = exp(−x)·sin(t − x/v) a test function, in dimensionless variables, of depth and retarded time t − x/v.
-/

open Real

namespace PhotobleachingOfSiChBondsIn

/-- Applying the light transport operator ∂/∂x + (1/v)·∂/∂t to the test function gtest = exp(−x)·sin(t − x/v) gives −gtest. -/
theorem transport_operator_on_retarded_test_function (x t v gtest : ℝ) (hx : 0 < x) (ht : 0 < t) (hv : 0 < v)
    (egtest : gtest = exp (-x) * sin (t - x / v)) :
    deriv (fun x ↦ exp (-x) * sin (t - x / v)) x + deriv (fun t ↦ exp (-x) * sin (t - x / v)) t / v = -gtest := by
  subst egtest
  have hder1 : HasDerivAt (fun x ↦ exp (-x) * sin (t - x / v)) _ x :=
    (hasDerivAt_id' _).fun_neg.exp.fun_mul (((hasDerivAt_id' _).div_const v).const_sub t).sin
  have hder2 : HasDerivAt (fun t ↦ exp (-x) * sin (t - x / v)) _ t :=
    ((hasDerivAt_id' _).sub_const (x / v)).sin.const_mul (exp (-x))
  rw [hder1.deriv, hder2.deriv]
  ring

/-- The depth derivative of the closed-form local fluence ln(D)/(y·sg) is (n − nb)/y. The fluence lost per unit depth thus equals the density of broken bonds divided by the scission probability. -/
theorem local_fluence_loss_eq_broken_bonds_over_yield (x sg nb y f D n : ℝ) (hx : 0 < x) (hsg : 0 < sg) (hnb : 0 < nb) (hy : 0 < y)
    (hf : 0 < f) (hne : D ≠ 0) (eD : D = 1 + exp ((-sg) * nb * x) * (exp (y * sg * f) - 1))
    (en : n = nb / D) :
    deriv (fun x ↦ log (1 + exp ((-sg) * nb * x) * (exp (y * sg * f) - 1)) / (y * sg)) x = (n - nb) / y := by
  subst en eD
  have hder : HasDerivAt (fun x ↦ log (1 + exp ((-sg) * nb * x) * (exp (y * sg * f) - 1)) / (y * sg)) _ x :=
    (((((hasDerivAt_id' _).const_mul ((-sg) * nb)).exp.mul_const (exp (y * sg * f) - 1)).const_add 1).log (by positivity)).div_const (y * sg)
  rw [hder.deriv]
  grind

/-- At fixed incident fluence, the closed forms for the transmitted fraction and the intact bond density satisfy the attenuation equation ∂T/∂x = −sg·n·T. -/
theorem transmitted_fraction_satisfies_attenuation_equation (x sg nb y f D T n : ℝ) (hx : 0 < x) (hsg : 0 < sg) (hnb : 0 < nb) (hy : 0 < y)
    (hf : 0 < f) (hne : D ≠ 0) (hne1 : 1 + exp ((-sg) * nb * x) * (exp (y * sg * f) - 1) ≠ 0)
    (eD : D = 1 + exp ((-sg) * nb * x) * (exp (y * sg * f) - 1))
    (eT : T = exp (y * sg * f - sg * nb * x) / D) (en : n = nb / D) :
    deriv (fun x ↦ exp (y * sg * f - sg * nb * x) / (1 + exp ((-sg) * nb * x) * (exp (y * sg * f) - 1))) x = (-sg) * n * T := by
  subst en eT eD
  have hder : HasDerivAt (fun x ↦ exp (y * sg * f - sg * nb * x) / (1 + exp ((-sg) * nb * x) * (exp (y * sg * f) - 1))) _ x :=
    (((hasDerivAt_id' _).const_mul (sg * nb)).const_sub (y * sg * f)).exp.fun_div ((((hasDerivAt_id' _).const_mul ((-sg) * nb)).exp.mul_const (exp (y * sg * f) - 1)).const_add 1) hne1
  rw [hder.deriv]
  field_simp
  ring

/-- At zero incident fluence, the closed-form density of intact bonds equals the initial density nb at every depth x > 0. -/
theorem bond_density_eq_initial_at_zero_fluence (x sg nb y : ℝ) (hx : 0 < x) (hsg : 0 < sg) (hnb : 0 < nb) (hy : 0 < y)
    (hne : 1 + exp ((-sg) * nb * x) * (exp (y * sg * 0) - 1) ≠ 0) :
    nb / (1 + exp ((-sg) * nb * x) * (exp (y * sg * 0) - 1)) = nb := by
  norm_num

/-- At the illuminated surface x = 0, the closed-form transmitted fraction equals 1 for every positive incident fluence. -/
theorem transmitted_fraction_eq_one_at_surface (sg nb y f : ℝ) (hsg : 0 < sg) (hnb : 0 < nb) (hy : 0 < y) (hf : 0 < f)
    (hne : 1 + exp ((-sg) * nb * 0) * (exp (y * sg * f) - 1) ≠ 0) :
    exp (y * sg * f - sg * nb * 0) / (1 + exp ((-sg) * nb * 0) * (exp (y * sg * f) - 1)) = 1 := by
  norm_num

end PhotobleachingOfSiChBondsIn
